import Mathlib

/-!
# Onset temperature of oxide reduction by carbon at reduced CO pressure

Carbon reduces a metal monoxide: MO(s) + C(s) ⇌ M(s) + CO(g). The solids are separate pure phases of negligible volume, and CO is an ideal gas at partial pressure p. Hs is the reaction enthalpy ΔH and Ss the standard reaction entropy ΔS, both per mole of CO, positive and independent of temperature. r is the gas constant R, and u = −ln(p/p°), where p° is the standard pressure. The hypothesis u > 0 means p < p°.

The onset temperature T is the temperature at which the reaction is in equilibrium at p. Setting ΔG = Hs − T·(Ss + r·u) to zero gives T = Hs/(Ss + r·u), and the onset at p° is T₀ = Hs/Ss. The theorems take these expressions as given and state algebra and calculus steps that follow from them.
-/

open Real

namespace OnsetTemperatureOfOxideReductionBy

/-- The derivative of the reciprocal onset temperature 1/T with respect to u = −ln(p/p°) is the constant R/ΔH. -/
theorem reciprocal_onset_temperature_has_constant_slope (r Hs Ss u : ℝ) (hr : 0 < r) (hHs : 0 < Hs) (hSs : 0 < Ss) (hu : 0 < u) :
    deriv (fun u ↦ 1 / (Hs / (Ss + r * u))) u = r / Hs := by
  have hder : HasDerivAt (fun u ↦ 1 / (Hs / (Ss + r * u))) _ u :=
    (hasDerivAt_const _ 1).fun_div ((hasDerivAt_const _ Hs).fun_div (((hasDerivAt_id' _).const_mul r).const_add Ss) (by positivity)) (by positivity)
  rw [hder.deriv]
  field_simp
  ring

/-- At a CO pressure below p°, the onset temperature is lower than T₀ = ΔH/ΔS by T₀ − T = T₀·R·u/(ΔS + R·u), where u = ln(p°/p). -/
theorem onset_temperature_lowering_below_standard_pressure (r Hs Ss u : ℝ) (hr : 0 < r) (hHs : 0 < Hs) (hSs : 0 < Ss) (hu : 0 < u) :
    Hs / Ss - Hs / (Ss + r * u) = Hs / Ss * r * u / (Ss + r * u) := by
  field_simp
  ring

/-- The derivative of the onset temperature T with respect to u = −ln(p/p°) is −R·T²/ΔH. -/
theorem onset_temperature_deriv_wrt_neg_log_pressure (r Hs Ss u : ℝ) (hr : 0 < r) (hHs : 0 < Hs) (hSs : 0 < Ss) (hu : 0 < u) :
    deriv (fun u ↦ Hs / (Ss + r * u)) u = (-r) * (Hs / (Ss + r * u)) ^ 2 / Hs := by
  have hder : HasDerivAt (fun u ↦ Hs / (Ss + r * u)) _ u :=
    (hasDerivAt_const _ Hs).fun_div (((hasDerivAt_id' _).const_mul r).const_add Ss) (by positivity)
  rw [hder.deriv]
  field_simp
  ring

end OnsetTemperatureOfOxideReductionBy
